import Mathlib

/-!
# Sorbent cartridge: concentration and loading profiles and the lead-lag cycle map

A dilute reactive gas (feed concentration c₀, superficial velocity u) crosses an isothermal, dispersion-free sorbent bed and binds irreversibly at rate ∂q/∂t = Kc(1−q/qₛ). Here c is gas concentration, q the amount bound per bed volume, qₛ the capacity. With z the distance from the inlet, xi = Kz/u and tau = Kc₀t/qₛ. Xs and Ys are c/c₀ and q/qₛ for an initially fresh bed without gas storage in the voids. Xg and Yg include storage, with gg = εc₀/qₛ (ε: void fraction).

In lead-lag operation, storage neglected, two cartridges of length L stand in series; nn = KL/u. When the outlet fraction c/c₀ reaches the limit bs, the lead is discarded, the lag becomes lead, and a fresh cartridge follows. aa and amap are the lead's transmissions (outlet over inlet concentration) at the start of one cycle and the next.
-/

open Real

namespace SorbentCartridgeConcentrationAndLoadingProfiles

/-- The fresh-bed profiles Xs and Ys satisfy the gas balance without storage, ∂Xs/∂xi = −Xs(1 − Ys). -/
theorem fresh_bed_profile_satisfies_gas_balance (xi tau Xs Ys : ℝ) (hxi : 0 < xi) (htau : 0 < tau) (hne : exp tau + exp xi - 1 ≠ 0)
    (eXs : Xs = exp tau / (exp tau + exp xi - 1))
    (eYs : Ys = (exp tau - 1) / (exp tau + exp xi - 1)) :
    deriv (fun xi ↦ exp tau / (exp tau + exp xi - 1)) xi = (-Xs) * (1 - Ys) := by
  subst eYs eXs
  have hder : HasDerivAt (fun xi ↦ exp tau / (exp tau + exp xi - 1)) _ xi :=
    (hasDerivAt_const _ (exp tau)).fun_div (((hasDerivAt_id' _).exp.const_add (exp tau)).sub_const 1) hne
  rw [hder.deriv]
  field_simp
  ring

/-- The fresh-bed profiles Xs and Ys satisfy the uptake law ∂Ys/∂tau = Xs(1 − Ys), first order in the gas concentration and in the free capacity. -/
theorem fresh_bed_profile_satisfies_uptake_law (xi tau Xs Ys : ℝ) (hxi : 0 < xi) (htau : 0 < tau) (hne : exp tau + exp xi - 1 ≠ 0)
    (eXs : Xs = exp tau / (exp tau + exp xi - 1))
    (eYs : Ys = (exp tau - 1) / (exp tau + exp xi - 1)) :
    deriv (fun tau ↦ (exp tau - 1) / (exp tau + exp xi - 1)) tau = Xs * (1 - Ys) := by
  subst eYs eXs
  have hder : HasDerivAt (fun tau ↦ (exp tau - 1) / (exp tau + exp xi - 1)) _ tau :=
    ((hasDerivAt_id' _).exp.sub_const 1).fun_div (((hasDerivAt_id' _).exp.add_const (exp xi)).sub_const 1) hne
  rw [hder.deriv]
  field_simp

/-- The cycle map amap = (1 − aa + bs(exp nn − 1))/(exp nn − aa) satisfies (1 − aa)(1 − amap) = (exp nn − 1)(amap − bs), the dose balance between lead and lag with the changeover condition inserted. -/
theorem cycle_map_satisfies_dose_balance (nn bs aa amap : ℝ) (hnn : 0 < nn) (hbs : 0 < bs) (haa : 0 < aa) (hne : exp nn - aa ≠ 0)
    (eamap : amap = (1 - aa + bs * (exp nn - 1)) / (exp nn - aa)) :
    (1 - aa) * (1 - amap) = (exp nn - 1) * (amap - bs) := by
  subst eamap
  field_simp
  ring

/-- The derivative of the cycle map with respect to the lead's starting transmission aa is −(exp nn − 1)(1 − bs)/(exp nn − aa)². -/
theorem cycle_map_slope (nn bs aa : ℝ) (hnn : 0 < nn) (hbs : 0 < bs) (haa : 0 < aa) (hne : exp nn - aa ≠ 0)
    (hne1 : (exp nn - aa) ^ 2 ≠ 0) :
    deriv (fun aa ↦ (1 - aa + bs * (exp nn - 1)) / (exp nn - aa)) aa = (-(exp nn - 1)) * (1 - bs) / (exp nn - aa) ^ 2 := by
  have hder : HasDerivAt (fun aa ↦ (1 - aa + bs * (exp nn - 1)) / (exp nn - aa)) _ aa :=
    (((hasDerivAt_id' _).const_sub 1).add_const (bs * (exp nn - 1))).fun_div ((hasDerivAt_id' _).const_sub (exp nn)) hne
  rw [hder.deriv]
  ring

/-- The profiles Xg and Yg, which are the fresh-bed expressions taken at the retarded time tau − gg·xi, satisfy the gas balance with storage, gg·∂Xg/∂tau + ∂Xg/∂xi = −Xg(1 − Yg). -/
theorem retarded_profile_satisfies_gas_balance_with_storage (xi tau gg Xg Yg : ℝ) (hxi : 0 < xi) (htau : 0 < tau) (hgg : 0 < gg)
    (hne : exp (tau - gg * xi) + exp xi - 1 ≠ 0)
    (eXg : Xg = exp (tau - gg * xi) / (exp (tau - gg * xi) + exp xi - 1))
    (eYg : Yg = (exp (tau - gg * xi) - 1) / (exp (tau - gg * xi) + exp xi - 1)) :
    gg * deriv (fun tau ↦ exp (tau - gg * xi) / (exp (tau - gg * xi) + exp xi - 1)) tau + deriv (fun xi ↦ exp (tau - gg * xi) / (exp (tau - gg * xi) + exp xi - 1)) xi = (-Xg) * (1 - Yg) := by
  subst eYg eXg
  have hder1 : HasDerivAt (fun tau ↦ exp (tau - gg * xi) / (exp (tau - gg * xi) + exp xi - 1)) _ tau :=
    ((hasDerivAt_id' _).sub_const (gg * xi)).exp.fun_div ((((hasDerivAt_id' _).sub_const (gg * xi)).exp.add_const (exp xi)).sub_const 1) hne
  have hder2 : HasDerivAt (fun xi ↦ exp (tau - gg * xi) / (exp (tau - gg * xi) + exp xi - 1)) _ xi :=
    (((hasDerivAt_id' _).const_mul gg).const_sub tau).exp.fun_div (((((hasDerivAt_id' _).const_mul gg).const_sub tau).exp.fun_add (hasDerivAt_id' _).exp).sub_const 1) hne
  rw [hder1.deriv, hder2.deriv]
  field_simp
  ring

end SorbentCartridgeConcentrationAndLoadingProfiles
